import Mathlib

/-!
# Gas trapped in a round template hole: compression limit and the error of using the trench capillary pressure

A wetting liquid resist, connected to a reservoir at absolute pressure Pr, seals isothermal ideal gas at initial absolute pressure P0 in a cylindrical hole of radius aa and depth HH. No gas escapes, and gravity is neglected. The meniscus is a spherical cap of height ss and tension gg; ct is the cosine of the contact angle. The unfilled fraction x is gas volume divided by hole volume. The mean filled depth is (1 − x)·HH, and the contact line lies ss/2 + ss³/(6·aa²) deeper.

The hole's capillary pressure is Pc = 4·gg·ct/(2·aa), and y = Pc/Pr. Boyle's law and pressure balance give the equilibrium unfilled fraction P0/(Pr + Pc), provided the meniscus lies inside the hole. Wrongly using the capillary pressure Pc/2 of a long trench of width 2·aa gives P0/(Pr + Pc/2) instead.
-/

open Real

namespace GasTrappedInARoundTemplate

/-- At fixed cap height, the summed free energy of the gas, the reservoir and the wetted wall has the derivative π·aa²·HH·(−P0/x + Pr + 4·gg·ct/(2·aa)) with respect to the unfilled fraction x. -/
theorem free_energy_derivative_in_unfilled_fraction (x P0 Pr aa ss HH gg ct : ℝ) (hx : 0 < x) (hP0 : 0 < P0) (hPr : 0 < Pr) (haa : 0 < aa)
    (hss : 0 < ss) (hHH : 0 < HH) (hgg : 0 < gg) (hct : 0 < ct) :
    deriv (fun x ↦ (-P0) * π * aa ^ 2 * HH * log x + Pr * π * aa ^ 2 * HH * x - 2 * π * aa * gg * ct * ((1 - x) * HH + ss / 2 + ss ^ 3 / (6 * aa ^ 2))) x = π * aa ^ 2 * HH * ((-P0) / x + Pr + 4 * gg * ct / (2 * aa)) := by
  have hder : HasDerivAt (fun x ↦ (-P0) * π * aa ^ 2 * HH * log x + Pr * π * aa ^ 2 * HH * x - 2 * π * aa * gg * ct * ((1 - x) * HH + ss / 2 + ss ^ 3 / (6 * aa ^ 2))) _ x :=
    ((((hasDerivAt_id' _).log (by positivity)).const_mul ((-P0) * π * aa ^ 2 * HH)).fun_add ((hasDerivAt_id' _).const_mul (Pr * π * aa ^ 2 * HH))).fun_sub ((((((hasDerivAt_id' _).const_sub 1).mul_const HH).add_const (ss / 2)).add_const (ss ^ 3 / (6 * aa ^ 2))).const_mul (2 * π * aa * gg * ct))
  rw [hder.deriv]
  field_simp
  ring

/-- The unfilled fraction from the trench formula exceeds that of the round hole by the relative amount Pc/(2·Pr + Pc). -/
theorem relative_error_of_unfilled_fraction (P0 Pr Pc : ℝ) (hP0 : 0 < P0) (hPr : 0 < Pr) (hPc : 0 < Pc) :
    P0 / (Pr + Pc / 2) / (P0 / (Pr + Pc)) - 1 = Pc / (2 * Pr + Pc) := by
  field_simp
  ring

/-- When the resist pressure equals the sealing pressure P0, the mean filled depth from the trench formula has the relative error −P0/(2·P0 + Pc) with respect to that of the round hole. -/
theorem relative_error_of_filled_depth_at_equal_pressures (P0 Pc : ℝ) (hP0 : 0 < P0) (hPc : 0 < Pc) (hne : 1 - P0 / (P0 + Pc) ≠ 0) :
    (1 - P0 / (P0 + Pc / 2)) / (1 - P0 / (P0 + Pc)) - 1 = (-P0) / (2 * P0 + Pc) := by
  grind

/-- With the capillary pressure written as y·Pr, the unfilled fraction from the trench formula minus that of the round hole equals (P0/Pr)·y/((1 + y)(2 + y)). -/
theorem absolute_error_of_unfilled_fraction (y P0 Pr : ℝ) (hy : 0 < y) (hP0 : 0 < P0) (hPr : 0 < Pr) :
    P0 / (Pr + y * Pr / 2) - P0 / (Pr + y * Pr) = P0 / Pr * y / ((1 + y) * (2 + y)) := by
  field_simp
  ring

/-- For y > 0, the factor y/((1 + y)(2 + y)) in the absolute error of the unfilled fraction has the derivative (2 − y²)/((1 + y)²(2 + y)²) with respect to the pressure ratio y. -/
theorem derivative_of_absolute_error_factor (y : ℝ) (hy : 0 < y) :
    deriv (fun y ↦ y / ((1 + y) * (2 + y))) y = (2 - y ^ 2) / ((1 + y) ^ 2 * (2 + y) ^ 2) := by
  have hder : HasDerivAt (fun y ↦ y / ((1 + y) * (2 + y))) _ y :=
    (hasDerivAt_id' _).fun_div (((hasDerivAt_id' _).const_add 1).fun_mul ((hasDerivAt_id' _).const_add 2)) (by positivity)
  rw [hder.deriv]
  ring

end GasTrappedInARoundTemplate
